import Mathlib

/-!
# Classical capture: kinetic energy separation and the charge–induced dipole potential

Two particles collide according to nonrelativistic classical mechanics. Their masses are ma and mb. Along one axis, uu is the centre-of-mass velocity and ww is the velocity of the first particle relative to the second.

For the interaction, one particle is a point charge of magnitude q. The other, at distance r, is a neutral point particle without permanent multipole moments, whose induced dipole responds linearly, isotropically and instantaneously to the field. In SI units, ep is the vacuum permittivity and ap is the polarizability volume, so the polarizability is 4π·ep·ap. The charge produces a field of magnitude F = q/(4π·ep·r²). A dipole p along this field has energy W(p) = p²/(8π·ep·ap) − p·F, the work of polarization plus the coupling to the field. All variables in the theorems are taken positive.
-/

open Real

namespace ClassicalCaptureKineticEnergySeparationAnd

/-- For motion along one axis with particle velocities uu + mb/(ma + mb)·ww and uu − ma/(ma + mb)·ww, twice the total kinetic energy equals the total mass times uu² plus the reduced mass ma·mb/(ma + mb) times ww². -/
theorem kinetic_energy_splits_into_centre_of_mass_and_relative_parts (uu ww ma mb : ℝ) (huu : 0 < uu) (hww : 0 < ww) (hma : 0 < ma) (hmb : 0 < mb) :
    ma * (uu + mb / (ma + mb) * ww) ^ 2 + mb * (uu - ma / (ma + mb) * ww) ^ 2 = (ma + mb) * uu ^ 2 + ma * mb / (ma + mb) * ww ^ 2 := by
  field_simp
  ring

/-- In the field F of the point charge, the energy W(p) evaluated at the induced dipole p = 4π·ep·ap·F equals −ap·q²/(8π·ep·r⁴). -/
theorem induced_dipole_energy_is_inverse_fourth_power_potential (r q ap ep : ℝ) (hr : 0 < r) (hq : 0 < q) (hap : 0 < ap) (hep : 0 < ep) :
    (4 * π * ep * ap * (q / (4 * π * ep * r ^ 2))) ^ 2 / (8 * π * ep * ap) - 4 * π * ep * ap * (q / (4 * π * ep * r ^ 2)) * (q / (4 * π * ep * r ^ 2)) = (-ap) * q ^ 2 / (8 * π * ep * r ^ 4) := by
  field_simp
  ring

end ClassicalCaptureKineticEnergySeparationAnd
